import Mathlib

/-!
# Pairs of oxygen bonds on a Ge atom in GeOₓ

In GeOₓ every Ge atom has four links, each either a direct Ge–Ge bond (occupation s = 0) or a Ge–O–Ge bridge (s = 1). The mean occupation is p = x/2. Each pair of oxygen bonds on the same Ge atom is assumed to cost an energy J. To first order in J/(k_B T), the relative change in the binomial fraction of atoms with n oxygen bonds is −gₙJ/(k_B T), where gₙ is the sum of (sᵢ − p)(sⱼ − p) over the atom's six pairs of links.

In both theorems u is p. In the first, v and t are the occupations sᵢ and sⱼ of two links on one atom. In the second, v is the number n of oxygen bonds on the atom. Both are algebraic identities, stated for positive real values of these variables.
-/

open Real

namespace PairsOfOxygenBondsOnA

/-- For positive u, v and t, the product v·t of two link occupations equals the product (v − u)(t − u) of their deviations from the mean occupation u, plus the linear term u(v + t), minus the constant u². -/
theorem pair_product_expanded_about_mean_occupation (u v t : ℝ) (hu : 0 < u) (hv : 0 < v) (ht : 0 < t) :
    v * t = (v - u) * (t - u) + u * (v + t) - u ^ 2 := by
  ring

/-- For positive u and v, the sum gₙ of v(v − 1)/2 pairs with two oxygen bonds, each contributing (1 − u)², v(4 − v) mixed pairs, each contributing −u(1 − u), and (4 − v)(3 − v)/2 pairs with no oxygen bond, each contributing u², equals v(v − 1)/2 − 3uv + 6u². -/
theorem centred_pair_sum_quadratic_in_oxygen_bond_number (u v : ℝ) (hu : 0 < u) (hv : 0 < v) :
    v * (v - 1) / 2 * (1 - u) ^ 2 - v * (4 - v) * u * (1 - u) + (4 - v) * (3 - v) / 2 * u ^ 2 = v * (v - 1) / 2 - 3 * u * v + 6 * u ^ 2 := by
  ring

end PairsOfOxygenBondsOnA
